import Mathlib

/-!
# Lower flammability limit of a preheated methane feed with a linear heat capacity

A methane feed enters at temperature T and is at its lower flammability limit L(T), a mole fraction, when its adiabatic flame temperature at constant pressure equals T_f, the same for every T. The gases are ideal, combustion is complete with oxygen in excess, and all species share the molar heat capacity C(T) = c₀ [1 + s (T − T₀)], where T₀ is a reference temperature and c₀ the heat capacity there.

The symbols are: s, the slope of C divided by c₀ (per kelvin); D = T_f − T₀; th = (T − T₀)/D, the preheat fraction; and kap = s D/(2 + s D). The enthalpy balance gives the relative limit L(T)/L(T₀) = (1 − th)(1 + kap th). Its tangent at T₀ is 1 − (1 − kap) th.
-/

open Real

namespace LowerFlammabilityLimitOfAPreheated

/-- The relative flammability limit equals its tangent at T₀ minus kap th². -/
theorem relative_limit_eq_tangent_sub_quadratic (s D th kap : ℝ) (hs : 0 < s) (hD : 0 < D) (hth : 0 < th)
    (ekap : kap = s * D / (2 + s * D)) :
    (1 - th) * (1 + kap * th) = 1 - (1 - kap) * th - kap * th ^ 2 := by
  subst ekap
  ring

/-- The straight line through the limits at T₀ and T reaches zero at a temperature D/(1 − kap (1 − th)) above T₀. -/
theorem secant_zero_distance_from_reference (s D th kap : ℝ) (hs : 0 < s) (hD : 0 < D) (hth : 0 < th)
    (hne : 1 - (1 - th) * (1 + kap * th) ≠ 0) (hne1 : 1 - kap * (1 - th) ≠ 0)
    (ekap : kap = s * D / (2 + s * D)) :
    th * D / (1 - (1 - th) * (1 + kap * th)) = D / (1 - kap * (1 - th)) := by
  subst ekap
  grind

/-- The distance D/(1 − kap) from T₀ to the temperature where the tangent reaches zero equals D (1 + s D/2). -/
theorem tangent_zero_distance_from_reference (s D kap : ℝ) (hs : 0 < s) (hD : 0 < D) (hne : 1 - kap ≠ 0)
    (ekap : kap = s * D / (2 + s * D)) :
    D / (1 - kap) = D * (1 + s * D / 2) := by
  subst ekap
  field_simp
  ring

end LowerFlammabilityLimitOfAPreheated
